import Mathlib

/-!
# Steady site coverages of SiO₂ under CF₂ and Ar⁺ beams, and the error of omitting blocked sites

SiO₂ is etched by CF₂ radicals and Ar⁺ ions; rr (or x) is the radical-to-ion flux ratio. Surface sites are bare, active or blocked by polymer. Radicals turn bare sites active with probability ss and active sites blocked with probability pp. Ions turn active sites bare, with etching, at yield bb, and blocked sites active at yield cc. These quantities are positive; AA = bb/ss and BB = cc/pp. At fixed ion flux the etch rate is proportional to the active fraction.

The steady bare, active and blocked fractions, summing to 1, are t0 = (AA/rr)·t1, t1 = 1/(1 + AA/rr + rr/BB) and t2 = (rr/BB)·t1. A faulty calculation keeps these ratios but omits blocked sites from the sum, obtaining instead u0 = (AA/rr)·u1, u1 = rr/(rr + AA) and u2 = rr²/[BB(rr + AA)]. The theorems take these formulas as given.
-/

open Real

namespace SteadySiteCoveragesOfSioUnder

/-- The derivative of the faulty active fraction rr/(rr + AA) with respect to the flux ratio rr is AA/(rr + AA)². -/
theorem faulty_active_fraction_derivative (rr AA : ℝ) (hrr : 0 < rr) (hAA : 0 < AA) :
    deriv (fun rr ↦ rr / (rr + AA)) rr = AA / (rr + AA) ^ 2 := by
  have hder : HasDerivAt (fun rr ↦ rr / (rr + AA)) _ rr :=
    (hasDerivAt_id' _).fun_div ((hasDerivAt_id' _).add_const AA) (by positivity)
  rw [hder.deriv]
  ring

/-- The three faulty fractions add up to 1 plus the faulty blocked fraction u2. -/
theorem faulty_fractions_sum_to_one_plus_blocked (ss pp bb cc rr u1 u0 u2 : ℝ) (hss : 0 < ss) (hpp : 0 < pp) (hbb : 0 < bb) (hcc : 0 < cc)
    (hrr : 0 < rr) (eu1 : u1 = rr / (rr + bb / ss)) (eu0 : u0 = bb / (ss * rr) * u1)
    (eu2 : u2 = rr ^ 2 / (cc / pp * (rr + bb / ss))) :
    u0 + u1 + u2 = 1 + u2 := by
  subst eu2 eu0 eu1
  field_simp
  ring

/-- The logarithmic derivative of the correct active fraction with respect to the flux ratio, (rr/t1)·dt1/drr, equals the bare fraction minus the blocked fraction, t0 − t2. -/
theorem active_fraction_log_derivative_eq_bare_minus_blocked (ss pp bb cc rr t1 t0 t2 : ℝ) (hss : 0 < ss) (hpp : 0 < pp) (hbb : 0 < bb) (hcc : 0 < cc)
    (hrr : 0 < rr) (et1 : t1 = 1 / (1 + bb / (ss * rr) + pp * rr / cc))
    (et0 : t0 = bb / (ss * rr) * t1) (et2 : t2 = pp * rr / cc * t1) :
    rr * deriv (fun rr ↦ 1 / (1 + bb / (ss * rr) + pp * rr / cc)) rr / t1 = t0 - t2 := by
  subst et2 et0 et1
  have hder : HasDerivAt (fun rr ↦ 1 / (1 + bb / (ss * rr) + pp * rr / cc)) _ rr :=
    (hasDerivAt_const _ 1).fun_div ((((hasDerivAt_const _ bb).fun_div ((hasDerivAt_id' _).const_mul ss) (by positivity)).const_add 1).fun_add (((hasDerivAt_id' _).const_mul pp).div_const cc)) (by positivity)
  rw [hder.deriv]
  field_simp
  ring

/-- The correct active fraction has the same value at the flux ratios x and bb·cc/(ss·pp·x). -/
theorem active_fraction_invariant_under_flux_ratio_inversion (ss pp bb cc x : ℝ) (hss : 0 < ss) (hpp : 0 < pp) (hbb : 0 < bb) (hcc : 0 < cc)
    (hx : 0 < x) :
    1 / (1 + bb / (ss * (bb * cc / (ss * pp * x))) + pp * (bb * cc / (ss * pp * x)) / cc) = 1 / (1 + bb / (ss * x) + pp * x / cc) := by
  field_simp
  ring

/-- The faulty active fraction divided by the correct one at the same flux ratio equals 1 plus the faulty blocked fraction u2. -/
theorem overstatement_factor_eq_one_plus_faulty_blocked (ss pp bb cc rr t1 u1 u2 : ℝ) (hss : 0 < ss) (hpp : 0 < pp) (hbb : 0 < bb) (hcc : 0 < cc)
    (hrr : 0 < rr) (et1 : t1 = 1 / (1 + bb / (ss * rr) + pp * rr / cc))
    (eu1 : u1 = rr / (rr + bb / ss)) (eu2 : u2 = rr ^ 2 / (cc / pp * (rr + bb / ss))) :
    u1 / t1 = 1 + u2 := by
  subst eu2 eu1 et1
  field_simp

/-- The faulty active fraction equals t1/(t0 + t1), the share of active sites among the unblocked sites in the correct steady state. -/
theorem faulty_active_fraction_eq_active_share_of_unblocked_sites (ss pp bb cc rr t1 t0 u1 : ℝ) (hss : 0 < ss) (hpp : 0 < pp) (hbb : 0 < bb) (hcc : 0 < cc)
    (hrr : 0 < rr) (et1 : t1 = 1 / (1 + bb / (ss * rr) + pp * rr / cc))
    (et0 : t0 = bb / (ss * rr) * t1) (eu1 : u1 = rr / (rr + bb / ss)) :
    u1 = t1 / (t0 + t1) := by
  subst eu1 et0 et1
  field_simp
  ring

/-- The faulty active fraction divided by the correct one equals 1/(1 − t2), where the correct unblocked fraction 1 − t2 is assumed nonzero. -/
theorem overstatement_factor_eq_inverse_unblocked_fraction (ss pp bb cc rr t1 t2 u1 : ℝ) (hss : 0 < ss) (hpp : 0 < pp) (hbb : 0 < bb) (hcc : 0 < cc)
    (hrr : 0 < rr) (hne : 1 - t2 ≠ 0) (et1 : t1 = 1 / (1 + bb / (ss * rr) + pp * rr / cc))
    (et2 : t2 = pp * rr / cc * t1) (eu1 : u1 = rr / (rr + bb / ss)) :
    u1 / t1 = 1 / (1 - t2) := by
  subst eu1 et2 et1
  field_simp
  ring

/-- The ratio of the faulty to the correct active fraction, written as (1 + AA/rr + rr/BB)/(1 + AA/rr), has the derivative [1 − AA²/(rr + AA)²]/BB with respect to the flux ratio rr. -/
theorem overstatement_factor_derivative (rr AA BB : ℝ) (hrr : 0 < rr) (hAA : 0 < AA) (hBB : 0 < BB) :
    deriv (fun rr ↦ (1 + AA / rr + rr / BB) / (1 + AA / rr)) rr = (1 - AA ^ 2 / (rr + AA) ^ 2) / BB := by
  have hder : HasDerivAt (fun rr ↦ (1 + AA / rr + rr / BB) / (1 + AA / rr)) _ rr :=
    ((((hasDerivAt_const _ AA).fun_div (hasDerivAt_id' _) (by positivity)).const_add 1).fun_add ((hasDerivAt_id' _).div_const BB)).fun_div (((hasDerivAt_const _ AA).fun_div (hasDerivAt_id' _) (by positivity)).const_add 1) (by positivity)
  rw [hder.deriv]
  field_simp
  ring

/-- In factored form, the derivative of the ratio (1 + AA/rr + rr/BB)/(1 + AA/rr) of the faulty to the correct active fraction with respect to rr is rr(rr + 2·AA)/[BB(rr + AA)²]. -/
theorem overstatement_factor_derivative_factored (rr AA BB : ℝ) (hrr : 0 < rr) (hAA : 0 < AA) (hBB : 0 < BB) :
    deriv (fun rr ↦ (1 + AA / rr + rr / BB) / (1 + AA / rr)) rr = rr * (rr + 2 * AA) / (BB * (rr + AA) ^ 2) := by
  have hder : HasDerivAt (fun rr ↦ (1 + AA / rr + rr / BB) / (1 + AA / rr)) _ rr :=
    ((((hasDerivAt_const _ AA).fun_div (hasDerivAt_id' _) (by positivity)).const_add 1).fun_add ((hasDerivAt_id' _).div_const BB)).fun_div (((hasDerivAt_const _ AA).fun_div (hasDerivAt_id' _) (by positivity)).const_add 1) (by positivity)
  rw [hder.deriv]
  field_simp
  ring

end SteadySiteCoveragesOfSioUnder
